import Mathlib

/-!
# Junction capacitance from two capacitance readings with series resistance

A Schottky diode at fixed reverse bias is modelled as a leakage-free junction capacitance in series with a real resistance, both independent of frequency. A meter in parallel mode displays the capacitances p1 and p2 at two frequencies f₁ and f₂, and r = (f₂/f₁)² is the squared frequency ratio. From these, Xf = (p1/p2 − 1)/(r − p1/p2) is the inferred value of (ω₁RC)², where ω₁ = 2πf₁, R is the series resistance and C the junction capacitance. The inferred junction capacitance itself is Cf = p1(1 + Xf). The theorems concern how Xf and Cf respond to a small change of the reading p1.
-/

open Real

namespace JunctionCapacitanceFromTwoCapacitanceReadings

/-- With p2 and r held fixed, the derivative of the inferred (ω₁RC)² with respect to the capacitance reading p1, multiplied by p1, equals (1 + Xf)(1 + r·Xf)/(r − 1). -/
theorem sensitivity_of_squared_loss_ratio_to_first_reading (p1 p2 r Xf : ℝ) (hp1 : 0 < p1) (hp2 : 0 < p2) (hr : 0 < r) (hne : r - p1 / p2 ≠ 0)
    (hne1 : r - 1 ≠ 0) (eXf : Xf = (p1 / p2 - 1) / (r - p1 / p2)) :
    deriv (fun p1 ↦ (p1 / p2 - 1) / (r - p1 / p2)) p1 * p1 = (1 + Xf) * (1 + r * Xf) / (r - 1) := by
  subst eXf
  have hder : HasDerivAt (fun p1 ↦ (p1 / p2 - 1) / (r - p1 / p2)) _ p1 :=
    (((hasDerivAt_id' _).div_const p2).sub_const 1).fun_div (((hasDerivAt_id' _).div_const p2).const_sub r) hne
  rw [hder.deriv]
  grind

/-- With p2 and r held fixed, the relative change of the inferred junction capacitance per relative change of the reading p1 is, to first order, r(1 + Xf)/(r − 1). -/
theorem relative_sensitivity_of_junction_capacitance_to_first_reading (p1 p2 r Xf Cf : ℝ) (hp1 : 0 < p1) (hp2 : 0 < p2) (hr : 0 < r) (hne : r - p1 / p2 ≠ 0)
    (hne1 : Cf ≠ 0) (hne2 : r - 1 ≠ 0) (eXf : Xf = (p1 / p2 - 1) / (r - p1 / p2))
    (eCf : Cf = p1 * (1 + Xf)) :
    deriv (fun p1 ↦ p1 * (1 + (p1 / p2 - 1) / (r - p1 / p2))) p1 * p1 / Cf = r * (1 + Xf) / (r - 1) := by
  subst eCf eXf
  have hder : HasDerivAt (fun p1 ↦ p1 * (1 + (p1 / p2 - 1) / (r - p1 / p2))) _ p1 :=
    (hasDerivAt_id' _).fun_mul (((((hasDerivAt_id' _).div_const p2).sub_const 1).fun_div (((hasDerivAt_id' _).div_const p2).const_sub r) hne).const_add 1)
  rw [hder.deriv]
  grind

end JunctionCapacitanceFromTwoCapacitanceReadings
